import Mathlib

/-!
# Steady electron-beam-induced deposition from an adsorbed precursor

A flat surface under a uniform electron beam is supplied with precursor gas, such as Mo(CO)₆, with no surface diffusion. J is the incident molecular flux, s the sticking probability on an empty site, n0 the monolayer density, t the residence time, q the dissociation cross-section per incident electron and f the electron flux. Each dissociated molecule frees its site and leaves a volume V of deposit. All these quantities are positive.

At coverage n (intact molecules per area), adsorption s·J·(1 − n/n0) competes with desorption n/t and dissociation q·f·n. The coverage relaxes with rate constant k0 = s·J/n0 + 1/t with the beam off, and k = k0 + q·f with it on. The steady coverage is ns = s·J/k. The steady growth rate, a height per time, is V·q·f·ns; its ceiling V·s·J corresponds to every sticking molecule being dissociated on an empty surface.
-/

open Real

namespace SteadyElectronBeamInducedDepositionFrom

/-- At the coverage ns = s·J/k, adsorption equals the sum of desorption and dissociation by the beam. -/
theorem steady_coverage_balances_adsorption_and_losses (s J n0 t q f k0 k ns : ℝ) (hs : 0 < s) (hJ : 0 < J) (hn0 : 0 < n0) (ht : 0 < t)
    (hq : 0 < q) (hf : 0 < f) (ek0 : k0 = s * J / n0 + 1 / t) (ek : k = k0 + q * f)
    (ens : ns = s * J / k) :
    s * J * (1 - ns / n0) = ns / t + q * f * ns := by
  subst ens ek ek0
  field_simp
  ring

/-- At the electron flux f = k0/q, where the dissociation rate constant q·f equals k0, the steady growth rate is V·s·J/2, half the ceiling. -/
theorem growth_rate_is_half_ceiling_at_crossover_flux (s J n0 t q V k0 : ℝ) (hs : 0 < s) (hJ : 0 < J) (hn0 : 0 < n0) (ht : 0 < t) (hq : 0 < q)
    (hV : 0 < V) (ek0 : k0 = s * J / n0 + 1 / t) :
    V * q * (k0 / q) * (s * J / (s * J / n0 + 1 / t + q * (k0 / q))) = V * s * J / 2 := by
  subst ek0
  field_simp
  ring

end SteadyElectronBeamInducedDepositionFrom
